import Mathlib

/-!
# Spin–orbit coupling in a quantum dot: transverse Zeeman term and shift of the spin splitting

An electron of effective mass ms moves along x in a harmonic dot of angular frequency ω₀, with spin–orbit coupling als·p·σ_y and Zeeman term (Ds/2)σ_x. Here p is the momentum, als the spin–orbit velocity, Ds the Zeeman energy, hb = ħ, and ls = hb/(ms·als) the spin–orbit length. A unitary transformation removes the spin–orbit term and turns the Zeeman term into (Ds/2)[σ_x cos(2u/ls) + σ_z sin(2u/ls)], where u is the position along x. The σ_z part drives spin resonance when an electric field moves the electron.

Let rs = Ds/(ħω₀), and let η = √(ħ/(ms·ω₀))/ls be the small ratio of dot size to spin–orbit length. To second order in η, perturbation theory shifts the upper and lower levels of the lowest spin doublet by ∓rs/2 − rs²/(2(1 ∓ rs)), in units of η²ħω₀. These expressions are taken as given.
-/

open Real

namespace SpinOrbitCouplingInAQuantum

/-- For positive hb, ms, als and Ds, the coefficient (Ds/2)·sin(2u/ls) of σ_z has derivative Ds/ls with respect to the position u at u = 0, where ls = hb/(ms·als). -/
theorem transverse_zeeman_slope_eq_zeeman_energy_div_spin_orbit_length (hb ms als Ds ls : ℝ) (hhb : 0 < hb) (hms : 0 < ms) (hals : 0 < als) (hDs : 0 < Ds)
    (els : ls = hb / (ms * als)) :
    deriv (fun u ↦ Ds / 2 * sin (2 * u / (hb / (ms * als)))) 0 = Ds / ls := by
  subst els
  have hder : HasDerivAt (fun u ↦ Ds / 2 * sin (2 * u / (hb / (ms * als)))) _ 0 :=
    (((hasDerivAt_id' _).const_mul 2).div_const (hb / (ms * als))).sin.const_mul (Ds / 2)
  rw [hder.deriv]
  simp
  ring

/-- For rs > 0 and rs ≠ 1, the shift −rs/2 − rs²/(2(1 − rs)) of the upper level minus the shift rs/2 − rs²/(2(1 + rs)) of the lower level equals −rs/(1 − rs²), all in units of η²ħω₀. -/
theorem difference_of_doublet_level_shifts (rs : ℝ) (hrs : 0 < rs) (hne : 2 * (1 - rs) ≠ 0) (hne1 : 1 - rs ^ 2 ≠ 0) :
    (-rs) / 2 - rs ^ 2 / (2 * (1 - rs)) - (rs / 2 - rs ^ 2 / (2 * (1 + rs))) = (-rs) / (1 - rs ^ 2) := by
  grind

end SpinOrbitCouplingInAQuantum
